import Mathlib

/-!
# Exchange prefactor and the kinetic and potential parts of the correlation energy of the dense electron gas

Consider an infinite, spin-unpolarized electron gas in a uniform neutralizing background at zero temperature, in effective atomic units. The Fermi wave number is kf, the density is n = kf³/(3π²), and r is the radius r_s of a sphere holding one electron on average.

The exchange energy per electron is −1/(n(2π)⁶) times the integral of 4π/q², with q = |k − p|, over wave vectors k and p in the Fermi sphere. With q = 2·kf·z it becomes minus a prefactor times ∫₀¹(1 − 3z/2 + z³/2) dz.

The correlation energy per electron ε_c has kinetic part −d(r·ε_c)/dr and, by the Hellmann–Feynman theorem, potential part (1/r)·d(r²·ε_c)/dr. Its two-term high-density form (Gell-Mann–Brueckner), ε_c = Aa·log r + Bb, is taken as a premise: log is the natural logarithm, Aa > 0 is its coefficient, and Bb is the constant term.
-/

open Real

namespace ExchangePrefactorAndTheKineticAnd

/-- For kf > 0, the factors in front of the exchange integral multiply to 2·kf/π. They are 1/n = 3π²/kf³, 1/(2π)⁶, 16π² from the Coulomb interaction 4π/q² times the shell area 4πq², 2·kf from dq = 2·kf·dz, and the Fermi sphere volume (4π/3)·kf³. -/
theorem exchange_energy_prefactor (kf : ℝ) (hkf : 0 < kf) :
    3 * π ^ 2 / kf ^ 3 / (2 * π) ^ 6 * 16 * π ^ 2 * 2 * kf * 4 * π / 3 * kf ^ 3 = 2 * kf / π := by
  field_simp
  ring

/-- For the two-term form ε_c = Aa·log r + Bb with r > 0 and Aa > 0, the kinetic part −d(r·ε_c)/dr equals −Aa·log r − Aa − Bb. -/
theorem kinetic_part_of_two_term_correlation_energy (r Aa Bb : ℝ) (hr : 0 < r) (hAa : 0 < Aa) :
    -deriv (fun r ↦ r * (Aa * log r + Bb)) r = (-Aa) * log r - Aa - Bb := by
  have hder : HasDerivAt (fun r ↦ r * (Aa * log r + Bb)) _ r :=
    (hasDerivAt_id' _).fun_mul ((((hasDerivAt_id' _).log (by positivity)).const_mul Aa).add_const Bb)
  rw [hder.deriv]
  field_simp
  ring

/-- For the two-term form ε_c = Aa·log r + Bb with r > 0 and Aa > 0, the potential part (1/r)·d(r²·ε_c)/dr equals 2·Aa·log r + 2·Bb + Aa. -/
theorem potential_part_of_two_term_correlation_energy (r Aa Bb : ℝ) (hr : 0 < r) (hAa : 0 < Aa) :
    deriv (fun r ↦ r ^ 2 * (Aa * log r + Bb)) r / r = 2 * Aa * log r + 2 * Bb + Aa := by
  have hder : HasDerivAt (fun r ↦ r ^ 2 * (Aa * log r + Bb)) _ r :=
    ((hasDerivAt_id' _).fun_pow 2).fun_mul ((((hasDerivAt_id' _).log (by positivity)).const_mul Aa).add_const Bb)
  rw [hder.deriv]
  field_simp
  ring

end ExchangePrefactorAndTheKineticAnd
